import Mathlib

/-!
# Mixing energy and demixing threshold of a metal-oxo resist film in a developer

A metal-oxo resist film of identical clusters mixes with a solvent in a Flory–Huggins model. Volumes add, contacts are random, and unlike contacts have the geometric mean of the like cohesive energy densities. A solubility parameter is the square root of a cohesive energy density; da is the solvent's.

In the energy identity, p is the clusters' volume fraction and db is the film's solubility parameter at its given ligand loss.

In the derivative, y is the fraction of ligands lost, db is the intact film's solubility parameter, and gg is its rise at complete loss, so the film has db + gg·y. With gas constant R, temperature T and solvent molar volume v, th = RT/v. The interaction parameter is χ(y) = (da − db − gg·y)²/th, k is its critical value for demixing, and √(th·k) is the critical mismatch of solubility parameters.
-/

open Real

namespace MixingEnergyAndDemixingThresholdOf

/-- The energy per unit volume of the random mixture minus that of the unmixed solvent and film equals p(1 − p)(da − db)². -/
theorem mixing_energy_density_eq_squared_mismatch (p da db : ℝ) (hp : 0 < p) (hda : 0 < da) (hdb : 0 < db) :
    (-(da ^ 2 * (1 - p) ^ 2 + 2 * da * db * p * (1 - p) + db ^ 2 * p ^ 2)) + (da ^ 2 * (1 - p) + db ^ 2 * p) = p * (1 - p) * (da - db) ^ 2 := by
  ring

/-- At the demixing threshold y = (da − db + √(th·k))/gg, the derivative of the interaction parameter χ with respect to the ligand loss y equals 2·gg·√(th·k)/th. -/
theorem interaction_parameter_slope_at_demixing_threshold (k da db gg th : ℝ) (hk : 0 < k) (hda : 0 < da) (hdb : 0 < db) (hgg : 0 < gg)
    (hth : 0 < th) :
    deriv (fun y ↦ (da - db - gg * y) ^ 2 / th) ((da - db + √(th * k)) / gg) = 2 * gg * √(th * k) / th := by
  have hder : HasDerivAt (fun y ↦ (da - db - gg * y) ^ 2 / th) _ ((da - db + √(th * k)) / gg) :=
    ((((hasDerivAt_id' _).const_mul gg).const_sub (da - db)).fun_pow 2).div_const th
  rw [hder.deriv]
  field_simp
  ring

end MixingEnergyAndDemixingThresholdOf
